import Mathlib

/-!
# Charging of a trench floor under pulsed bias: periodic peak voltage and limiting duty cycle

The oxide floor of a plasma-etched trench is modelled as a capacitor with constant capacitance per area C. During each bias on-time t1, a constant net current density J raises its voltage at the rate rr = J/C. During each off-time t₂, the voltage decays exponentially with time constant τ. In the first theorem x = t₂/τ, so one period takes a peak voltage U to exp(−x)·U + rr·t1.

If rr and τ are independent of the pulse settings, the greatest lower bound of the periodic peak voltage over all frequencies, at duty cycle D, is rr·τ·D/(1 − D). This bound reaches a voltage limit w at the duty cycle D∞ = w/(w + rr·τ). In the second theorem x denotes the voltage rr·τ, so that D∞ = w/(w + x).
-/

open Real

namespace ChargingOfATrenchFloorUnder

/-- The peak voltage rr·t1/(1 − exp(−x)) is reproduced after one period: multiplying it by the off-time decay factor exp(−x) and adding the on-time gain rr·t1 gives the same value. -/
theorem periodic_peak_voltage_is_fixed_point (x rr t1 : ℝ) (hx : 0 < x) (hrr : 0 < rr) (ht1 : 0 < t1) (hne : 1 - exp (-x) ≠ 0) :
    exp (-x) * rr * t1 / (1 - exp (-x)) + rr * t1 = rr * t1 / (1 - exp (-x)) := by
  field_simp
  ring

/-- At a fixed positive voltage limit w, the duty cycle D∞ = w/(w + x) satisfies x·dD∞/dx = −D∞·(1 − D∞), where x > 0 is the product of charging rate and relaxation time. -/
theorem limiting_duty_cycle_sensitivity (x w : ℝ) (hx : 0 < x) (hw : 0 < w) :
    x * deriv (fun x ↦ w / (w + x)) x = (-(w / (w + x))) * (1 - w / (w + x)) := by
  have hder : HasDerivAt (fun x ↦ w / (w + x)) _ x :=
    (hasDerivAt_const _ w).fun_div ((hasDerivAt_id' _).const_add w) (by positivity)
  rw [hder.deriv]
  field_simp
  ring

end ChargingOfATrenchFloorUnder
